import Mathlib

/-!
# Site energy of the Holstein model: static attraction and shifted oscillator

In the Holstein model each lattice site carries one electron orbital and one oscillator of mass M and angular frequency ω, whose displacement couples linearly to the site's electron occupation. The theorems are algebraic identities for the energy terms of one site, without hopping and oscillator kinetic energy.

Here ks = Mω² is the spring constant and gs is the coupling constant, both assumed positive. The displacement is xs, the occupation summed over both spins is ns, the coupling energy is gs·xs·ns, and mus is the chemical potential. The variable us is the displacement measured from x₀ = −gs/ks, so that xs = us − gs/ks. All symbols, including ns, are treated as real numbers. The comments write U = −gs²/ks for the static on-site interaction between the electrons, which is negative, that is, attractive.
-/

open Real

namespace SiteEnergyOfTheHolsteinModel

/-- The spring energy plus the coupling energy of a site equals the energy of the same spring centred at −gs·ns/ks, plus the term (U/2)·ns² with U = −gs²/ks. -/
theorem site_energy_completed_square (xs ns ks gs : ℝ) (hks : 0 < ks) (hgs : 0 < gs) :
    ks * xs ^ 2 / 2 + gs * xs * ns = ks * (xs + gs * ns / ks) ^ 2 / 2 - gs ^ 2 * ns ^ 2 / (2 * ks) := by
  field_simp
  ring

/-- Written in the displacement us measured from x₀ = −gs/ks, the spring, coupling and chemical-potential terms of a site equal ks·us²/2 + gs·us·(ns − 1) − (mus − U)·ns − U/2. The shifted displacement thus couples to ns − 1, and mus − U takes the place of the chemical potential. -/
theorem site_energy_in_shifted_displacement (ns us mus ks gs : ℝ) (hks : 0 < ks) (hgs : 0 < gs) :
    ks * (us - gs / ks) ^ 2 / 2 + gs * (us - gs / ks) * ns - mus * ns = ks * us ^ 2 / 2 + gs * us * (ns - 1) - (mus + gs ^ 2 / ks) * ns + gs ^ 2 / (2 * ks) := by
  field_simp
  ring

end SiteEnergyOfTheHolsteinModel
